import Mathlib

/-!
# A dimer of three bodies on a line: kinetic energy and reduced curvature of the interaction

Three bodies lie on a line with masses m1, m2, m3 and velocities v1, v2, v3. Bodies 1 and 2 form the donor monomer; body 3 is the acceptor. Let x be the extension of the bond 1–2, and s the change in distance from the donor's centre of mass to body 3. Measured from its value at the frozen-monomer minimum, the interaction energy is modelled as gs·x + ½Kx² + csym·x·s + ½msym·s². Here gs is its gradient with respect to x at x = s = 0, gp = −gs is the corresponding force, K is the curvature in x, csym is the coupling of x and s, and msym is the intermolecular force constant. The reduced curvature is kr = K − csym²/msym, so K = kr + csym²/msym. At fixed x, the energy is stationary in s at s = −csym·x/msym.
-/

open Real

namespace ADimerOfThreeBodiesOn

/-- For positive masses, the kinetic energy of the three bodies is the sum of three terms: that of the overall centre of mass, that of the bond 1–2 with reduced mass m1·m2/(m1 + m2), and that of body 3 relative to the donor's centre of mass with reduced mass (m1 + m2)·m3/(m1 + m2 + m3). -/
theorem kinetic_energy_splits_into_centre_of_mass_and_relative_motions (m1 m2 m3 v1 v2 v3 : ℝ) (hm1 : 0 < m1) (hm2 : 0 < m2) (hm3 : 0 < m3) :
    m1 * v1 ^ 2 / 2 + m2 * v2 ^ 2 / 2 + m3 * v3 ^ 2 / 2 = (m1 * v1 + m2 * v2 + m3 * v3) ^ 2 / (2 * (m1 + m2 + m3)) + m1 * m2 / (m1 + m2) * (v2 - v1) ^ 2 / 2 + (m1 + m2) * m3 / (m1 + m2 + m3) * (v3 - (m1 * v1 + m2 * v2) / (m1 + m2)) ^ 2 / 2 := by
  field_simp
  ring

/-- For positive kr, gp, csym and msym, inserting s = −csym·x/msym into the interaction energy gives gs·x + ½kr·x². The gradient gs = −gp stays the same, while the curvature in x drops from kr + csym²/msym to kr. -/
theorem intermolecular_relaxation_reduces_curvature_and_keeps_gradient (x kr gp csym msym gs : ℝ) (hkr : 0 < kr) (hgp : 0 < gp) (hcsym : 0 < csym)
    (hmsym : 0 < msym) (egs : gs = -gp) :
    (-gp) * x + (kr + csym ^ 2 / msym) * x ^ 2 / 2 + csym * x * ((-csym) * x / msym) + msym * ((-csym) * x / msym) ^ 2 / 2 = gs * x + kr * x ^ 2 / 2 := by
  subst egs
  field_simp
  ring

end ADimerOfThreeBodiesOn
